import Mathlib

/-!
# Energy identities for the linear-to-bent transition in the U(3) vibron model

The U(3) vibron model describes a triatomic molecule's bend by N bosons, n of them bending bosons, the rest σ bosons. The Hamiltonian is H = (1−ξ)n + ξ[N(N+1)−W²]/(N−1), where W² = Dx²+Dy²+l² sums the squared SO(3) generators, l is the axial angular momentum, and xi denotes ξ, with 0<ξ<1.

For a condensate with real σ amplitude, u and v are the lengths of the real and imaginary parts of the bending amplitude vector, and Q sums the generators' squared one-boson averages. With real amplitudes, the energy per boson is e = (1−ξ)r²/(1+r²) + ξ[(1−r²)/(1+r²)]², where r² is the ratio of bending to σ bosons.

In the number basis H is tridiagonal; set y = n/N, q = √(n²−l²)/N and s = (y+q)/2. As N→∞, the lowest energy per boson is the minimum of f(s) = (1−ξ)s + ξ(1−2s)² on [0,1]. The bent phase has ξ>1/5.
-/

open Real

namespace EnergyIdentitiesForTheLinearTo

/-- For ξ > 0, inserting r² = (5ξ − 1)/(3ξ + 1), with 1 + r² ≠ 0, into the condensate energy per boson e gives (1 − ξ)(9ξ − 1)/(16ξ). -/
theorem condensate_energy_at_bent_ratio (xi : ℝ) (hxi : 0 < xi) (hne : 1 + (5 * xi - 1) / (3 * xi + 1) ≠ 0) :
    (1 - xi) * ((5 * xi - 1) / (3 * xi + 1)) / (1 + (5 * xi - 1) / (3 * xi + 1)) + xi * ((1 - (5 * xi - 1) / (3 * xi + 1)) / (1 + (5 * xi - 1) / (3 * xi + 1))) ^ 2 = (1 - xi) * (9 * xi - 1) / (16 * xi) := by
  grind

/-- For positive y and q, the large-N diagonal term (1 − y)² + q² and coupling term −2(1 − y)q, which multiply ξ in the lower bound on the energy per boson, add up to (1 − y − q)². -/
theorem diagonal_and_coupling_terms_form_square (y q : ℝ) (hy : 0 < y) (hq : 0 < q) :
    (1 - y) ^ 2 + q ^ 2 - 2 * (1 - y) * q = (1 - y - q) ^ 2 := by
  ring

/-- For ξ > 0, the large-N expression ξ − (5ξ − 1)²/(16ξ) for the bent-phase energy per boson equals the condensate expression (1 − ξ)(9ξ − 1)/(16ξ). -/
theorem bent_energy_expressions_agree (xi : ℝ) (hxi : 0 < xi) :
    xi - (5 * xi - 1) ^ 2 / (16 * xi) = (1 - xi) * (9 * xi - 1) / (16 * xi) := by
  field_simp
  ring

end EnergyIdentitiesForTheLinearTo
